import Mathlib

/-!
# Parameter dependence of the Stranski–Krastanov wetting-layer thickness

In Stranski–Krastanov growth, a strained film divides into a flat wetting layer and partly relaxed, non-interacting islands, whose surface cost is neglected here. At fixed deposit, the energy per area depends on the layer thickness h as S·exp(−h/d) + Δw·h. Here Δw = (1−r)Mf² is the elastic energy released per volume moved into islands, and M is the biaxial modulus. For S > d·Δw > 0 and sufficient deposit, the minimum lies at h* = d·ln(S/(d·Δw)). The theorems differentiate this expression, taken as given.

The symbol s1 is the spreading coefficient S, d1 the range d of the wetting interaction, f1 the misfit f, q the fraction r of elastic energy retained in islands, and m1 the product (1−r)M. The symbol w1 is Δw, except in the theorem containing q, where it is the flat layer's elastic energy density w = Mf².
-/

open Real

namespace ParameterDependenceOfTheStranskiKrastanov

/-- At fixed d and Δw, the wetting thickness h* = d·ln(S/(d·Δw)) varies with the spreading coefficient according to S·∂h*/∂S = d. -/
theorem thickness_log_derivative_in_spreading_coefficient (s1 d1 w1 : ℝ) (hs1 : 0 < s1) (hd1 : 0 < d1) (hw1 : 0 < w1) :
    s1 * deriv (fun s1 ↦ d1 * log (s1 / (d1 * w1))) s1 = d1 := by
  have hder : HasDerivAt (fun s1 ↦ d1 * log (s1 / (d1 * w1))) _ s1 :=
    (((hasDerivAt_id' _).div_const (d1 * w1)).log (by positivity)).const_mul d1
  rw [hder.deriv]
  field_simp

/-- At fixed S and Δw, the derivative of the wetting thickness with respect to the range of the interaction is ∂h*/∂d = ln(S/(d·Δw)) − 1. -/
theorem thickness_derivative_in_interaction_range (s1 d1 w1 : ℝ) (hs1 : 0 < s1) (hd1 : 0 < d1) (hw1 : 0 < w1) :
    deriv (fun d1 ↦ d1 * log (s1 / (d1 * w1))) d1 = log (s1 / (d1 * w1)) - 1 := by
  have hder : HasDerivAt (fun d1 ↦ d1 * log (s1 / (d1 * w1))) _ d1 :=
    (hasDerivAt_id' _).fun_mul (((hasDerivAt_const _ s1).fun_div ((hasDerivAt_id' _).mul_const w1) (by positivity)).log (by positivity))
  rw [hder.deriv]
  field_simp
  ring

/-- With m1 = (1−r)M, the wetting thickness h* = d·ln(S/(d·m1·f²)) satisfies m1·∂h*/∂m1 = −d at fixed S, d and f. -/
theorem thickness_log_derivative_in_modulus (s1 d1 m1 f1 : ℝ) (hs1 : 0 < s1) (hd1 : 0 < d1) (hm1 : 0 < m1) (hf1 : 0 < f1) :
    m1 * deriv (fun m1 ↦ d1 * log (s1 / (d1 * m1 * f1 ^ 2))) m1 = -d1 := by
  have hder : HasDerivAt (fun m1 ↦ d1 * log (s1 / (d1 * m1 * f1 ^ 2))) _ m1 :=
    (((hasDerivAt_const _ s1).fun_div (((hasDerivAt_id' _).const_mul d1).mul_const (f1 ^ 2)) (by positivity)).log (by positivity)).const_mul d1
  rw [hder.deriv]
  field_simp
  ring

/-- At fixed S, d and (1−r)M, the wetting thickness varies with the misfit according to f·∂h*/∂f = −2d. -/
theorem thickness_log_derivative_in_misfit (s1 d1 m1 f1 : ℝ) (hs1 : 0 < s1) (hd1 : 0 < d1) (hm1 : 0 < m1) (hf1 : 0 < f1) :
    f1 * deriv (fun f1 ↦ d1 * log (s1 / (d1 * m1 * f1 ^ 2))) f1 = (-2) * d1 := by
  have hder : HasDerivAt (fun f1 ↦ d1 * log (s1 / (d1 * m1 * f1 ^ 2))) _ f1 :=
    (((hasDerivAt_const _ s1).fun_div (((hasDerivAt_id' _).fun_pow 2).const_mul (d1 * m1)) (by positivity)).log (by positivity)).const_mul d1
  rw [hder.deriv]
  field_simp
  ring

/-- For a retained fraction 0 < r < 1, the wetting thickness h* = d·ln(S/(d·w·(1−r))) satisfies r·∂h*/∂r = d·r/(1−r) at fixed S, d and flat-layer elastic energy density w. -/
theorem thickness_log_derivative_in_retained_fraction (s1 d1 w1 q : ℝ) (hs1 : 0 < s1) (hd1 : 0 < d1) (hw1 : 0 < w1) (hq : 0 < q)
    (hne : d1 * w1 * (1 - q) ≠ 0) (hne1 : 1 - q ≠ 0) :
    q * deriv (fun q ↦ d1 * log (s1 / (d1 * w1 * (1 - q)))) q = d1 * q / (1 - q) := by
  have hder : HasDerivAt (fun q ↦ d1 * log (s1 / (d1 * w1 * (1 - q)))) _ q :=
    (((hasDerivAt_const _ s1).fun_div (((hasDerivAt_id' _).const_sub 1).const_mul (d1 * w1)) hne).log (by positivity)).const_mul d1
  rw [hder.deriv]
  field_simp
  ring

end ParameterDependenceOfTheStranskiKrastanov
